import Mathlib

/-!
# Static and dynamic screening of the phonon self-energy in jellium

A longitudinal phonon in collisionless jellium at zero temperature obeys ω² = Ω² + Π(ω), with Ω the ion plasma frequency. Screening is treated in the random-phase approximation, with Coulomb kernel K and bare electron–phonon vertex gb. The independent-electron density response χ₀ enters as w = −χ₀(ω) and p = −χ₀(0); Del = χ₀(ω) − χ₀(0).

At frequency ω and zero frequency respectively, kw and k0 are the dielectric function κ = 1 − Kχ₀, gw and g0 the screened vertex gb/κ, nw and n0 the induced density (screening cloud) χ₀·gb/κ, and Piw and Pi0 the self-energy Π, gb times the induced density.

Further, d is a trial density, ff is the normalized long-wavelength Lindhard function χ₀(ω)/χ₀(0), and ω₀² = Ω²/κ(0) is the squared static phonon frequency. All variables are taken real, with gb, K, w, p, d and ff positive.
-/

open Real

namespace StaticAndDynamicScreeningOfThe

/-- The bare vertex plus the Coulomb potential energy K·nw of the induced density equals the screened vertex. -/
theorem screened_vertex_eq_bare_plus_induced_potential (gb K w kw gw nw : ℝ) (hgb : 0 < gb) (hK : 0 < K) (hw : 0 < w) (ekw : kw = 1 + K * w)
    (egw : gw = gb / kw) (enw : nw = (-w) * gw) :
    gb + K * nw = gw := by
  subst enw egw ekw
  field_simp
  ring

/-- The self-energy, defined with one bare and one screened vertex, equals χ₀(ω)·gw², with two screened vertices, minus the Coulomb term K·nw² of the induced density. -/
theorem self_energy_eq_two_screened_vertices_minus_coulomb_term (gb K w kw gw nw Piw : ℝ) (hgb : 0 < gb) (hK : 0 < K) (hw : 0 < w) (ekw : kw = 1 + K * w)
    (egw : gw = gb / kw) (enw : nw = (-w) * gw) (ePiw : Piw = gb * nw) :
    (-w) * gw ^ 2 - K * nw ^ 2 = Piw := by
  subst ePiw enw egw ekw
  field_simp
  ring

/-- For a trial density d, the functional χ₀(ω)·(gb + K·d)² − K·d² equals the self-energy Π(ω) minus K·κ(ω) times the squared deviation of d from the induced density. -/
theorem trial_functional_error_quadratic_in_density (gb K w d kw gw nw Piw : ℝ) (hgb : 0 < gb) (hK : 0 < K) (hw : 0 < w) (hd : 0 < d)
    (ekw : kw = 1 + K * w) (egw : gw = gb / kw) (enw : nw = (-w) * gw) (ePiw : Piw = gb * nw) :
    (-w) * (gb + K * d) ^ 2 - K * d ^ 2 = Piw - K * kw * (d - nw) ^ 2 := by
  subst ePiw enw egw ekw
  field_simp
  ring

/-- With the trial density frozen at the static cloud n0, the functional at frequency ω differs from the static self-energy by g0²·Del, the change of the response times two statically screened vertices. -/
theorem frozen_cloud_gives_two_statically_screened_vertices (gb K p w Del k0 g0 n0 Pi0 : ℝ) (hgb : 0 < gb) (hK : 0 < K) (hp : 0 < p) (hw : 0 < w)
    (eDel : Del = p - w) (ek0 : k0 = 1 + K * p) (eg0 : g0 = gb / k0) (en0 : n0 = (-p) * g0)
    (ePi0 : Pi0 = gb * n0) :
    (-w) * (gb + K * n0) ^ 2 - K * n0 ^ 2 - Pi0 = g0 ^ 2 * Del := by
  subst ePi0 en0 eg0 ek0 eDel
  field_simp
  ring

/-- With the screened vertex frozen at its static value, the form gb·χ₀(ω)·g0 differs from the static self-energy by g0²·Del multiplied by the static dielectric function κ(0). -/
theorem freezing_bare_screened_form_gives_extra_dielectric_factor (gb K p w Del k0 g0 n0 Pi0 : ℝ) (hgb : 0 < gb) (hK : 0 < K) (hp : 0 < p) (hw : 0 < w)
    (eDel : Del = p - w) (ek0 : k0 = 1 + K * p) (eg0 : g0 = gb / k0) (en0 : n0 = (-p) * g0)
    (ePi0 : Pi0 = gb * n0) :
    (-gb) * w * g0 - Pi0 = k0 * g0 ^ 2 * Del := by
  subst ePi0 en0 eg0 ek0 eDel
  field_simp
  ring

/-- The induced density at frequency ω differs from the static one by g0·Del/κ(ω). -/
theorem screening_cloud_change_with_frequency (gb K p w Del k0 g0 kw n0 gw nw : ℝ) (hgb : 0 < gb) (hK : 0 < K) (hp : 0 < p)
    (hw : 0 < w) (eDel : Del = p - w) (ek0 : k0 = 1 + K * p) (eg0 : g0 = gb / k0)
    (ekw : kw = 1 + K * w) (en0 : n0 = (-p) * g0) (egw : gw = gb / kw) (enw : nw = (-w) * gw) :
    nw - n0 = g0 * Del / kw := by
  subst enw egw en0 ekw eg0 ek0 eDel
  field_simp
  ring

/-- The static term 1, the frozen-cloud term 1 − ff and the correction (1 − ff)²/ff from the change of the cloud, which are the contributions to ω²/ω₀² in the long-wavelength, strong-screening limit, add up to 1/ff. -/
theorem static_frozen_and_cloud_terms_sum_to_inverse_lindhard (ff : ℝ) (hff : 0 < ff) :
    1 + (1 - ff) + (1 - ff) ^ 2 / ff = 1 / ff := by
  field_simp
  ring

end StaticAndDynamicScreeningOfThe
